import Mathlib

/-!
# EWMA run-to-run control with an uncertain gain and run noise

A process with constant gain bb is steered run by run using a model gain bm and an EWMA weight Lc (also Lw). The input is (tg − ap)/bm before a run and (tg − an)/bm after it, where tg is the target, y1 the measured output, and ap and an are the old and new disturbance estimates. The disturbance is a random walk plus independent run noise; qs is the noise variance divided by the random-walk step variance. The gain ratio bb/bm lies between ra and rb, and u is this ratio times the weight. Vu is the stationary output variance in units of the step variance. The minimax weight minimises the worst-case variance over the gain interval. Without noise, that variance is f = (ra + rb)²/(4·ra·rb) in the same units. Further, z = qs/f, and gz is the minimax weight divided by its noise-free value.
-/

open Real

namespace EwmaRunToRunControlWith

/-- The input change after one EWMA update, multiplied by the true gain, equals the output's deviation from target times minus the gain ratio times the weight. -/
theorem output_shift_from_ewma_update (bb bm tg ap y1 Lc an : ℝ) (hbb : 0 < bb) (hbm : 0 < bm) (htg : 0 < tg) (hap : 0 < ap)
    (hy1 : 0 < y1) (hLc : 0 < Lc) (ean : an = ap + Lc * (y1 - bm * ((tg - ap) / bm) - ap)) :
    bb * ((tg - an) / bm - (tg - ap) / bm) = (-(bb / bm)) * Lc * (y1 - tg) := by
  subst ean
  field_simp
  ring

/-- The output variance (1 + 2·qs·u)/(u(2 − u)), in units of the step variance, splits into one term in 1/u and one term in 1/(2 − u). -/
theorem variance_partial_fractions (u qs Vu : ℝ) (hu : 0 < u) (hqs : 0 < qs) (hne : u * (2 - u) ≠ 0) (hne1 : 2 - u ≠ 0)
    (eVu : Vu = (1 + 2 * qs * u) / (u * (2 - u))) :
    Vu = 1 / (2 * u) + (1 / 2 + 2 * qs) / (2 - u) := by
  subst eVu
  field_simp
  ring

/-- For a given weight, the difference between the variance expressions at the gain ratios ra and rb equals a single fraction whose numerator is a product of two factors. -/
theorem variance_difference_between_gain_ends (qs ra rb Lw : ℝ) (hqs : 0 < qs) (hra : 0 < ra) (hrb : 0 < rb) (hLw : 0 < Lw)
    (hne : ra * Lw * (2 - ra * Lw) ≠ 0) (hne1 : rb * Lw * (2 - rb * Lw) ≠ 0)
    (hne2 : ra * rb * Lw ^ 2 * (2 - ra * Lw) * (2 - rb * Lw) ≠ 0) :
    (1 + 2 * qs * (ra * Lw)) / (ra * Lw * (2 - ra * Lw)) - (1 + 2 * qs * (rb * Lw)) / (rb * Lw * (2 - rb * Lw)) = (rb * Lw - ra * Lw) * (2 - ra * Lw - rb * Lw - 2 * qs * ra * rb * Lw ^ 2) / (ra * rb * Lw ^ 2 * (2 - ra * Lw) * (2 - rb * Lw)) := by
  grind

/-- The weight factor gz = 2/(1 + √(1 + 4z)) satisfies the quadratic equation gz + z·gz² = 1. -/
theorem minimax_weight_factor_solves_quadratic (z gz : ℝ) (hz : 0 < z) (egz : gz = 2 / (1 + √(1 + 4 * z))) :
    gz + z * gz ^ 2 = 1 := by
  subst egz
  grind

/-- The derivative of the closed-form minimax worst-case variance, in units of the step variance, with respect to the noise ratio qs is 2 at qs = 0, for every positive f. -/
theorem worst_case_variance_slope_at_zero_noise (f : ℝ) (hf : 0 < f) :
    deriv (fun qs ↦ f * ((1 + √(1 + 4 * qs / f)) / 2) ^ 2) 0 = 2 := by
  have hder : HasDerivAt (fun qs ↦ f * ((1 + √(1 + 4 * qs / f)) / 2) ^ 2) _ 0 :=
    ((((((((hasDerivAt_id' _).const_mul 4).div_const f).const_add 1).sqrt (by positivity)).const_add 1).div_const 2).fun_pow 2).const_mul f
  rw [hder.deriv]
  grind

/-- The closed-form ratio of the minimax worst-case variance to the known-gain optimum has the derivative −2(f − 1) with respect to the noise ratio qs at qs = 0. -/
theorem variance_ratio_slope_at_zero_noise (f : ℝ) (hf : 0 < f) (hne : 1 + √(1 + 4 * 0) ≠ 0) :
    deriv (fun qs ↦ f * ((1 + √(1 + 4 * qs / f)) / (1 + √(1 + 4 * qs))) ^ 2) 0 = (-2) * (f - 1) := by
  have hder : HasDerivAt (fun qs ↦ f * ((1 + √(1 + 4 * qs / f)) / (1 + √(1 + 4 * qs))) ^ 2) _ 0 :=
    ((((((((hasDerivAt_id' _).const_mul 4).div_const f).const_add 1).sqrt (by positivity)).const_add 1).fun_div (((((hasDerivAt_id' _).const_mul 4).const_add 1).sqrt (by positivity)).const_add 1) (by positivity)).fun_pow 2).const_mul f
  rw [hder.deriv]
  grind

end EwmaRunToRunControlWith
